import Mathlib

/-!
# Drude conductivity and weak-localisation resistance of a doped silicon wire

A degenerately doped silicon wire is modelled as a metal with one isotropic, parabolic, spin-degenerate band, whose independent electrons scatter elastically from point impurities. Here hb is the reduced Planck constant ħ, ta the scattering time τ, e0 the elementary charge e, ms the effective mass m and k0 the Fermi wave number k_F, all positive. Taken as given are the density of states per volume and spin ν = m·k_F/(2π²ħ²), the Fermi velocity v_F = ħk_F/m, the electron density n = k_F³/(3π²), the diffusion constant D = v_F²τ/3 and the classical conductivity 2e²νD.

Interference of time-reversed paths (weak localisation) adds a negative correction δG to the conductance, so the resistance is R = 1/(1/R₀ + δG). Rs is the positive background resistance R₀ of the whole wire, and y is the conductance lost, y = −δG.
-/

open Real

namespace DrudeConductivityAndWeakLocalisationResistance

/-- With ν, v_F and n written in terms of the Fermi wave number, the classical conductivity 2e²νv_F²τ/3 equals the Drude conductivity ne²τ/m. -/
theorem classical_conductivity_eq_drude (hb ta e0 ms k0 : ℝ) (hhb : 0 < hb) (hta : 0 < ta) (he0 : 0 < e0) (hms : 0 < ms)
    (hk0 : 0 < k0) :
    2 * e0 ^ 2 * (ms * k0 / (2 * π ^ 2 * hb ^ 2)) * (hb * k0 / ms) ^ 2 * ta / 3 = k0 ^ 3 / (3 * π ^ 2) * e0 ^ 2 * ta / ms := by
  field_simp

/-- The derivative of the resistance 1/(1/R₀ − y) with respect to the conductance loss y, taken at y = 0, is R₀². -/
theorem resistance_deriv_wrt_conductance_loss_eq_background_sq (Rs : ℝ) (hRs : 0 < Rs) (hne : 1 / Rs - 0 ≠ 0) :
    deriv (fun y ↦ 1 / (1 / Rs - y)) 0 = Rs ^ 2 := by
  have hder : HasDerivAt (fun y ↦ 1 / (1 / Rs - y)) _ 0 :=
    (hasDerivAt_const _ 1).fun_div ((hasDerivAt_id' _).const_sub (1 / Rs)) (by positivity)
  rw [hder.deriv]
  field_simp
  ring

end DrudeConductivityAndWeakLocalisationResistance
